import Mathlib

/-!
# Infrared dichroic ratio of a uniaxial film: changed order and relaxed chains

A drawn polymer film is examined at normal incidence with polarised infrared light. Chain axes are distributed symmetrically about the in-plane draw direction, with order parameter S. The transition moment makes a fixed angle a with the chain axis, with uniform azimuth. Absorbance is proportional to the mean square of the moment's component along the field.

With D = S(3cos²a − 1)/2, the absorbances for fields parallel and perpendicular to the draw direction are A₀(1 + 2D) and A₀(1 − D), where A₀ is the absorbance at random orientation. Their quotient is the dichroic ratio R(D) = (1 + 2D)/(1 − D).

In the theorems, k is a factor multiplying D, as when S changes at fixed a, and q is the fraction of chain segments, picked regardless of orientation, that become randomly oriented. Absorbances of relaxed and unrelaxed segments add; they are written in units of A₀.
-/

open Real

namespace InfraredDichroicRatioOfAUniaxial

/-- For D > 0 and k > 0, with all denominators nonzero, multiplying D by k multiplies the excess R − 1 of the dichroic ratio by k(1 − D)/(1 − kD). -/
theorem dichroic_ratio_excess_under_scaled_order (D k : ℝ) (hD : 0 < D) (hk : 0 < k) (hne : (1 + 2 * D) / (1 - D) - 1 ≠ 0)
    (hne1 : 1 - k * D ≠ 0) (hne2 : 1 - D ≠ 0) :
    ((1 + 2 * k * D) / (1 - k * D) - 1) / ((1 + 2 * D) / (1 - D) - 1) = k * (1 - D) / (1 - k * D) := by
  grind

/-- For D > 0 and a relaxed fraction q > 0, with nonzero denominators, the ratio of the summed parallel absorbance (1 − q)(1 + 2D) + q to the summed perpendicular absorbance (1 − q)(1 − D) + q equals the dichroic ratio with D replaced by (1 − q)D. -/
theorem dichroic_ratio_of_partly_relaxed_film (D q : ℝ) (hD : 0 < D) (hq : 0 < q) (hne : (1 - q) * (1 - D) + q ≠ 0)
    (hne1 : 1 - (1 - q) * D ≠ 0) :
    ((1 - q) * (1 + 2 * D) + q) / ((1 - q) * (1 - D) + q) = (1 + 2 * (1 - q) * D) / (1 - (1 - q) * D) := by
  ring

end InfraredDichroicRatioOfAUniaxial
